import Mathlib

/-!
# Gradient of the potential in a trench with a charged floor

A trench etched in a silicon-on-insulator wafer is modelled as an infinitely long, infinitely deep slot of width w without space charge. Its conducting walls are at zero potential and its insulating floor is at a uniform potential V > 0. The potential φ is bounded and vanishes far above the floor. The solution of Laplace's equation, taken as given here, is u = φ/V = (2/π) arctan(sin xi / sinh z).

Here xi is the scaled transverse coordinate, π/w times the distance from one wall, and z is the scaled height, π/w times the height above the floor. The symbols us and uz stand for the explicit expressions for ∂u/∂xi and ∂u/∂z. Multiplied by −πV/w, these give the transverse and vertical electric field acting on an ion. Both theorems assume xi > 0, z > 0 and sinh²z + sin²xi ≠ 0.
-/

open Real

namespace GradientOfThePotentialInA

/-- At fixed height, the derivative of the scaled potential (2/π) arctan(sin xi / sinh z) with respect to the scaled transverse coordinate xi is us = (2/π) cos xi sinh z / (sinh²z + sin²xi). -/
theorem scaled_potential_transverse_derivative (xi z us : ℝ) (hxi : 0 < xi) (hz : 0 < z) (hne : (sinh z) ^ 2 + (sin xi) ^ 2 ≠ 0)
    (eus : us = 2 / π * cos xi * sinh z / ((sinh z) ^ 2 + (sin xi) ^ 2)) :
    deriv (fun xi ↦ 2 / π * arctan (sin xi / sinh z)) xi = us := by
  subst eus
  have hder : HasDerivAt (fun xi ↦ 2 / π * arctan (sin xi / sinh z)) _ xi :=
    ((hasDerivAt_id' _).sin.div_const (sinh z)).arctan.const_mul (2 / π)
  rw [hder.deriv]
  field_simp

/-- At fixed transverse position, the derivative of the scaled potential (2/π) arctan(sin xi / sinh z) with respect to the scaled height z is uz = −(2/π) sin xi cosh z / (sinh²z + sin²xi). -/
theorem scaled_potential_vertical_derivative (xi z uz : ℝ) (hxi : 0 < xi) (hz : 0 < z) (hne : (sinh z) ^ 2 + (sin xi) ^ 2 ≠ 0)
    (euz : uz = (-2) / π * sin xi * cosh z / ((sinh z) ^ 2 + (sin xi) ^ 2)) :
    deriv (fun z ↦ 2 / π * arctan (sin xi / sinh z)) z = uz := by
  subst euz
  have hder : HasDerivAt (fun z ↦ 2 / π * arctan (sin xi / sinh z)) _ z :=
    ((hasDerivAt_const _ (sin xi)).fun_div (hasDerivAt_id' _).sinh (by positivity)).arctan.const_mul (2 / π)
  rw [hder.deriv]
  field_simp
  ring

end GradientOfThePotentialInA
